import Mathlib

/-!
# Energy balance of a resonantly driven two-level defect

Identical two-level defects in a transparent layer are driven exactly on resonance by the real field E(t) = ℰ exp(−iωt) + c.c., with ℰ > 0 and hence peak value 2ℰ. Their dipoles, with transition dipole μ, are parallel to the field. The steady state follows from the Bloch equations in the rotating-wave approximation, with the whole population in the ground level in the dark.

Ta is the population lifetime of the excited level, Tb is the coherence time, and g = μℰ/ħ. For a Rabi frequency Ω, the excited population is (1 − 1/(1 + Ω²·Ta·Tb))/2. Dividing it by Ta gives the decay rate per defect. The absorption rate per defect is 2g²·Tb/(1 + Ω²·Ta·Tb). Both rates count energy quanta ħω per unit time. Two choices of Ω are compared: g and 2g.
-/

open Real

namespace EnergyBalanceOfAResonantlyDriven

/-- If the Rabi frequency is taken as g = μℰ/ħ, the expression for the absorption rate is four times the expression for the decay rate. -/
theorem absorption_eq_four_mul_decay_of_rabi_g (Ta Tb g : ℝ) (hTa : 0 < Ta) (hTb : 0 < Tb) (hg : 0 < g) :
    2 * g ^ 2 * Tb / (1 + g ^ 2 * Ta * Tb) = 4 * ((1 - 1 / (1 + g ^ 2 * Ta * Tb)) / (2 * Ta)) := by
  field_simp
  ring

/-- If the Rabi frequency is taken as 2g = 2μℰ/ħ, the expressions for the absorption rate and the decay rate are equal. -/
theorem absorption_eq_decay_of_rabi_two_g (Ta Tb g : ℝ) (hTa : 0 < Ta) (hTb : 0 < Tb) (hg : 0 < g) :
    2 * g ^ 2 * Tb / (1 + (2 * g) ^ 2 * Ta * Tb) = (1 - 1 / (1 + (2 * g) ^ 2 * Ta * Tb)) / (2 * Ta) := by
  field_simp
  ring

end EnergyBalanceOfAResonantlyDriven
